import Mathlib

/-!
# Electron current in a p-i-n diode with position-dependent impact ionisation

In the intrinsic layer of a reverse-biased p-i-n diode, electrons drift from the p side towards the n side and holes drift the opposite way. The currents are steady and one-dimensional, and impact ionisation is the only source of carriers inside the layer, without recombination. Electrons are injected at the p side, and no holes are injected at the n side.

x is the distance from the p side and L the thickness of the layer, both as multiples of a fixed unit length. Per unit length of path, an electron creates α = g·(1 + x) + 1/(1 + x) pairs and a hole β = g·(1 + x), so g is the value of β at x = 0. Mex = 1/(1/(1 + L) − g·L) is the multiplication of the injected electrons, and jex = (1 + x)·(1/Mex + g·x) is the electron current density at x divided by the total current density.
-/

open Real

namespace ElectronCurrentInAPI

/-- The derivative of the electron fraction of the current density with respect to x equals α times the electron fraction plus β times the hole fraction, 1 − jex. -/
theorem electron_current_fraction_satisfies_ionisation_equation (x L g Mex jex : ℝ) (hx : 0 < x) (hL : 0 < L) (hg : 0 < g)
    (hne : 1 / (1 + L) - g * L ≠ 0) (hne1 : Mex ≠ 0) (hne2 : 1 / (1 / (1 + L) - g * L) ≠ 0)
    (eMex : Mex = 1 / (1 / (1 + L) - g * L)) (ejex : jex = (1 + x) * (1 / Mex + g * x)) :
    deriv (fun x ↦ (1 + x) * (1 / (1 / (1 / (1 + L) - g * L)) + g * x)) x = (g * (1 + x) + 1 / (1 + x)) * jex + g * (1 + x) * (1 - jex) := by
  subst ejex eMex
  have hder : HasDerivAt (fun x ↦ (1 + x) * (1 / (1 / (1 / (1 + L) - g * L)) + g * x)) _ x :=
    ((hasDerivAt_id' _).const_add 1).fun_mul (((hasDerivAt_id' _).const_mul g).const_add (1 / (1 / (1 / (1 + L) - g * L))))
  rw [hder.deriv]
  field_simp
  ring

/-- At the n side, x = L, the electron fraction of the current density equals 1. -/
theorem electron_current_fraction_at_n_side_eq_one (L g : ℝ) (hL : 0 < L) (hg : 0 < g) (hne : 1 / (1 / (1 + L) - g * L) ≠ 0)
    (hne1 : 1 / (1 + L) - g * L ≠ 0) :
    (1 + L) * (1 / (1 / (1 / (1 + L) - g * L)) + g * L) = 1 := by
  field_simp
  ring

end ElectronCurrentInAPI
